import Mathlib

/-!
# Rim curvature and bow of an elastic disc bent by a thin film

A free, isotropic elastic disc (Kirchhoff plate) of radius Rs, thickness hh, Poisson ratio v and bending stiffness Ds is bent by a thin film; Ks = 2·Ds/hh. For an axisymmetric deflection w(r), the radial and hoop curvatures are w″ and w′/r. Their sum S has area average 2w′(Rs)/Rs. The bow is w(Rs).

In the rim-curvature theorem the radius is 1 and w = A0·r² + A1·r⁵ + A2·r⁸.

The bow theorems use the two-mode shape w = (Rs²/4)[A0·x + A1·(x²/2−x)], with x = r²/Rs²; here A0 and A1 are the amplitudes in S = A0 + A1·(2x−1). The film force per unit length, positive in tension, is B0 + B1·(2x−1), with mean B0. The equilibrium amplitudes A0 = 2·B0/(Ks·(1+v)) and A1 = B1/Ks, and Stoney's formula for a sphere, force = Ks·(1+v)·curvature, are taken as given.
-/

open Real

namespace RimCurvatureAndBowOfAn

/-- For the deflection w = A0·r² + A1·r⁵ + A2·r⁸ of a disc of radius 1, with positive coefficients and v > 0, the radial curvature plus v times the hoop curvature at the rim equals the curvature sum there minus (1 − v)/2 times its area average, 4·A0 + 10·A1 + 16·A2. -/
theorem rim_curvature_identity_for_polynomial_deflection (A0 A1 A2 v : ℝ) (hA0 : 0 < A0) (hA1 : 0 < A1) (hA2 : 0 < A2) (hv : 0 < v) :
    2 * A0 + 20 * A1 * 1 ^ 3 + 56 * A2 * 1 ^ 6 + v * (2 * A0 + 5 * A1 * 1 ^ 3 + 8 * A2 * 1 ^ 6) = 2 * A0 + 20 * A1 * 1 ^ 3 + 56 * A2 * 1 ^ 6 + (2 * A0 + 5 * A1 * 1 ^ 3 + 8 * A2 * 1 ^ 6) - (1 - v) * (4 * A0 + 10 * A1 + 16 * A2) / 2 := by
  ring

/-- For positive radius and amplitudes, the two-mode deflection evaluated at the rim is Rs²·(A0 − A1/2)/4. -/
theorem bow_of_two_mode_shape (Rs A0 A1 : ℝ) (hRs : 0 < Rs) (hA0 : 0 < A0) (hA1 : 0 < A1) :
    Rs ^ 2 / 4 * (A0 * (Rs ^ 2 / Rs ^ 2) + A1 * ((Rs ^ 2 / Rs ^ 2) ^ 2 / 2 - Rs ^ 2 / Rs ^ 2)) = Rs ^ 2 * (A0 - A1 / 2) / 4 := by
  field_simp
  ring

/-- Reading the bow of the two-mode shape with the equilibrium amplitudes as that of a sphere, of curvature 2·w(Rs)/Rs², and applying Stoney's formula gives the force B0 − (1 + v)·B1/4. All parameters, including B1, are assumed positive. -/
theorem stoney_force_from_two_mode_bow (Rs Ds hh B0 B1 v Ks : ℝ) (hRs : 0 < Rs) (hDs : 0 < Ds) (hhh : 0 < hh) (hB0 : 0 < B0)
    (hB1 : 0 < B1) (hv : 0 < v) (eKs : Ks = 2 * Ds / hh) :
    2 * (2 * Ds / hh) * (1 + v) * (Rs ^ 2 / 4 * (2 * B0 / (Ks * (1 + v)) * (Rs ^ 2 / Rs ^ 2) + B1 / Ks * ((Rs ^ 2 / Rs ^ 2) ^ 2 / 2 - Rs ^ 2 / Rs ^ 2))) / Rs ^ 2 = B0 - (1 + v) * B1 / 4 := by
  subst eKs
  field_simp
  ring

end RimCurvatureAndBowOfAn
